import Mathlib

/-!
# Vapour dilution by a coasting exhaust fan

An exhaust fan loses its drive at the moment a vapour leak stops, and it coasts while diluting the remaining vapour. The air brakes the fan with a torque proportional to the square of its speed, and no other torque acts. The air flow is proportional to the fan speed. The incoming air is clean, and the ventilated space is well mixed at constant density.

tt is the time since the drive was lost, TT the time after which the fan speed has halved, QQ the initial volume flow of air and VV the volume of the space. The flow at time tt is QQ/(1 + tt/TT), and the concentration relative to its initial value is (1 + tt/TT)^(−QQ·TT/VV). A is the time a fan kept at its initial speed would need to reach a given target concentration; the coasting fan needs TT·(exp(A/TT) − 1).
-/

open Real

namespace VapourDilutionByACoastingExhaust

/-- The time derivative of the logarithm of the relative concentration, −(QQ·TT/VV)·log(1 + tt/TT), is minus the air flow at time tt divided by the volume of the space. -/
theorem deriv_log_concentration_eq_neg_flow_div_volume (tt TT QQ VV : ℝ) (htt : 0 < tt) (hTT : 0 < TT) (hQQ : 0 < QQ) (hVV : 0 < VV) :
    deriv (fun tt ↦ (-QQ) * TT / VV * log (1 + tt / TT)) tt = (-QQ) / (VV * (1 + tt / TT)) := by
  have hder : HasDerivAt (fun tt ↦ (-QQ) * TT / VV * log (1 + tt / TT)) _ tt :=
    ((((hasDerivAt_id' _).div_const TT).const_add 1).log (by positivity)).const_mul ((-QQ) * TT / VV)
  rw [hder.deriv]
  field_simp

/-- At fixed A, the logarithmic derivative of the coasting fan's dilution time with respect to the logarithm of TT is 1 − exp(A/TT)·(A/TT)/(exp(A/TT) − 1). -/
theorem log_deriv_dilution_time_wrt_halving_time (TT A : ℝ) (hTT : 0 < TT) (hA : 0 < A) (hne : exp (A / TT) - 1 ≠ 0) :
    deriv (fun TT ↦ TT * (exp (A / TT) - 1)) TT / (exp (A / TT) - 1) = 1 - exp (A / TT) * (A / TT) / (exp (A / TT) - 1) := by
  have hder : HasDerivAt (fun TT ↦ TT * (exp (A / TT) - 1)) _ TT :=
    (hasDerivAt_id' _).fun_mul (((hasDerivAt_const _ A).fun_div (hasDerivAt_id' _) (by positivity)).exp.sub_const 1)
  rw [hder.deriv]
  field_simp
  ring

end VapourDilutionByACoastingExhaust
